import Mathlib

/-!
# Ratio of the Fourier transforms of the squared F12 correlation factor and the Coulomb kernel

In density fitting of two-electron integrals, orbital products fitted with the Coulomb kernel v = 1/r can be used in integrals over f², the square of the F12 correlation factor f = −exp(−gs·r)/gs. Comparing the two kernels in Fourier space connects the quality of the Coulomb fit with the error of the f² integral.

Atomic units are used. Here r is the distance between the two electrons, gs > 0 is the exponent of the correlation factor (usually written γ), and k > 0 is the wave number, the length of the wave vector. The Fourier transform of a kernel is its three-dimensional integral against a plane wave, with no prefactor. The two transforms are taken as given: 4π/k² for v and 16π/(gs·(4·gs² + k²)²) for f². The theorems are algebraic identities for their ratio.
-/

open Real

namespace RatioOfTheFourierTransformsOf

/-- At wave number k, the Fourier transform of f² divided by that of the Coulomb kernel equals 4k²/(gs·(4·gs² + k²)²). -/
theorem f_squared_to_coulomb_transform_ratio (k gs : ℝ) (hk : 0 < k) (hgs : 0 < gs) :
    16 * π / (gs * (4 * gs ^ 2 + k ^ 2) ^ 2) / (4 * π / k ^ 2) = 4 * k ^ 2 / (gs * (4 * gs ^ 2 + k ^ 2) ^ 2) := by
  field_simp
  ring

/-- The Fourier transform of f² divided by that of the Coulomb kernel equals 1/(4·gs³) times the factor 1 − ((k² − 4·gs²)/(k² + 4·gs²))². -/
theorem f_squared_to_coulomb_transform_ratio_as_one_minus_square (k gs : ℝ) (hk : 0 < k) (hgs : 0 < gs) :
    16 * π / (gs * (4 * gs ^ 2 + k ^ 2) ^ 2) / (4 * π / k ^ 2) = (1 - ((k ^ 2 - 4 * gs ^ 2) / (k ^ 2 + 4 * gs ^ 2)) ^ 2) / (4 * gs ^ 3) := by
  field_simp
  ring

end RatioOfTheFourierTransformsOf
